import Mathlib

/-!
# Outgoing derivatives of the wave function on one edge of a quantum graph

A quantum graph is a network of one-dimensional wires (edges) joined at vertices. A particle of mass m moves on the edges with zero potential energy and has energy E = ħ²k²/(2m), where k > 0 is the wave number. Consider one edge of length ell > 0, with a coordinate x running from 0 at its starting vertex u to ell at its final vertex v. The real numbers cu and cv are the values of the wave function at u and v. Provided sin(k·ell) ≠ 0, the solution of the Schrödinger equation on the edge with these end values is

ψ(x) = [cu·sin(k·(ell − x)) + cv·sin(k·x)] / sin(k·ell).

The outgoing derivative at a vertex is the slope of ψ taken from that vertex into the edge: ψ′(0) at u and −ψ′(ell) at v, where the prime denotes the derivative with respect to x.
-/

open Real

namespace OutgoingDerivativesOfTheWaveFunction

/-- For sin(k·ell) ≠ 0, the outgoing derivative of the edge wave function at the starting vertex is ψ′(0) = k·(cv − cu·cos(k·ell)) / sin(k·ell). -/
theorem outgoing_derivative_at_edge_start (k ell cu cv : ℝ) (hk : 0 < k) (hell : 0 < ell) (hne : sin (k * ell) ≠ 0) :
    deriv (fun x ↦ (cu * sin (k * (ell - x)) + cv * sin (k * x)) / sin (k * ell)) 0 = k * (cv - cu * cos (k * ell)) / sin (k * ell) := by
  have hder : HasDerivAt (fun x ↦ (cu * sin (k * (ell - x)) + cv * sin (k * x)) / sin (k * ell)) _ 0 :=
    (((((hasDerivAt_id' _).const_sub ell).const_mul k).sin.const_mul cu).fun_add (((hasDerivAt_id' _).const_mul k).sin.const_mul cv)).div_const (sin (k * ell))
  rw [hder.deriv]
  simp
  ring

/-- For sin(k·ell) ≠ 0, the outgoing derivative of the edge wave function at the final vertex is −ψ′(ell) = k·(cu − cv·cos(k·ell)) / sin(k·ell). This is the expression for the starting vertex with cu and cv exchanged. -/
theorem outgoing_derivative_at_edge_end (k ell cu cv : ℝ) (hk : 0 < k) (hell : 0 < ell) (hne : sin (k * ell) ≠ 0) :
    -deriv (fun x ↦ (cu * sin (k * (ell - x)) + cv * sin (k * x)) / sin (k * ell)) ell = k * (cu - cv * cos (k * ell)) / sin (k * ell) := by
  have hder : HasDerivAt (fun x ↦ (cu * sin (k * (ell - x)) + cv * sin (k * x)) / sin (k * ell)) _ ell :=
    (((((hasDerivAt_id' _).const_sub ell).const_mul k).sin.const_mul cu).fun_add (((hasDerivAt_id' _).const_mul k).sin.const_mul cv)).div_const (sin (k * ell))
  rw [hder.deriv]
  simp
  ring

end OutgoingDerivativesOfTheWaveFunction
